import Mathlib

/-!
# Flux balance and drift term of the Druyvesteyn distribution

Electrons in a uniform field are in a steady state and collide only elastically with atoms at rest. Scattering is isotropic, with constant cross section. The velocity distribution is approximated by F0(v) + F1(v) cos θ, with θ the angle between velocity and force, to leading order in the electron-to-atom mass ratio.

Here ms is the electron mass, Ms the atomic mass, v the electron speed, fE the magnitude eE of the electric force and Ls the mean free path, all positive. The kinetic energy is u = ms·v²/2. The Druyvesteyn distribution F0 is proportional to the exponential of −3(ms/Ms)·u²/(fE·Ls)².

The symbol ratio stands for F1/F0. The hypothesis eratio takes it from the momentum balance, ratio = −(fE·Ls/(ms·v))·d(ln F0)/dv, with the Druyvesteyn exponent inserted for ln F0, from which it differs by a constant.
-/

open Real

namespace FluxBalanceAndDriftTermOf

/-- With F1/F0 obtained from the Druyvesteyn exponent, fE·(F1/F0)/(3·ms) = (ms/Ms)·v²/Ls. This is the balance, with common factors divided out, between the outward flux driven by the field and the inward flux due to collisions through the sphere of radius v in velocity space. -/
theorem druyvesteyn_exponent_satisfies_flux_balance (ms Ms v fE Ls ratio : ℝ) (hms : 0 < ms) (hMs : 0 < Ms) (hv : 0 < v) (hfE : 0 < fE)
    (hLs : 0 < Ls)
    (eratio : ratio = (-(fE * Ls / (ms * v))) * deriv (fun v ↦ (-3) * (ms / Ms) * (ms * v ^ 2 / 2) ^ 2 / (fE * Ls) ^ 2) v) :
    fE * ratio / (3 * ms) = ms / Ms * v ^ 2 / Ls := by
  subst eratio
  have hder : HasDerivAt (fun v ↦ (-3) * (ms / Ms) * (ms * v ^ 2 / 2) ^ 2 / (fE * Ls) ^ 2) _ v :=
    ((((((hasDerivAt_id' _).fun_pow 2).const_mul ms).div_const 2).fun_pow 2).const_mul ((-3) * (ms / Ms))).div_const ((fE * Ls) ^ 2)
  rw [hder.deriv]
  field_simp
  ring

/-- For the Druyvesteyn exponent, the ratio F1/F0 of the drift term to the isotropic term equals 6(ms/Ms)·u/(fE·Ls), where u = ms·v²/2 is the electron's kinetic energy. -/
theorem drift_to_isotropic_ratio_linear_in_energy (ms Ms v fE Ls ratio : ℝ) (hms : 0 < ms) (hMs : 0 < Ms) (hv : 0 < v) (hfE : 0 < fE)
    (hLs : 0 < Ls)
    (eratio : ratio = (-(fE * Ls / (ms * v))) * deriv (fun v ↦ (-3) * (ms / Ms) * (ms * v ^ 2 / 2) ^ 2 / (fE * Ls) ^ 2) v) :
    ratio = 6 * (ms / Ms) * (ms * v ^ 2 / 2) / (fE * Ls) := by
  subst eratio
  have hder : HasDerivAt (fun v ↦ (-3) * (ms / Ms) * (ms * v ^ 2 / 2) ^ 2 / (fE * Ls) ^ 2) _ v :=
    ((((((hasDerivAt_id' _).fun_pow 2).const_mul ms).div_const 2).fun_pow 2).const_mul ((-3) * (ms / Ms))).div_const ((fE * Ls) ^ 2)
  rw [hder.deriv]
  field_simp
  ring

end FluxBalanceAndDriftTermOf
